import Mathlib

/-!
# Kondo adatom as a local Fermi liquid: susceptibility and inelastic width

A magnetic adatom on a metal, such as Co on Au(111), is modelled as one particle-hole symmetric spin-1/2 orbital whose charge is frozen at one electron. Near the Fermi level it is described as a local Fermi liquid: a quasiparticle resonance with a contact interaction between opposite spins. The frozen charge fixes the strength of this interaction at 1/rho, where rho is the peak quasiparticle density of states per spin.

The magnetic field is Bs, and gm is the g-factor times the Bohr magneton. E0 is the Boltzmann constant times the Kondo temperature, and the resonance has half-width 4·E0/π. The phase shifts are taken to first order in the field. The quasiparticle energy measured from the Fermi level is w, and t is the Boltzmann constant times the temperature.
-/

open Real

namespace KondoAdatomAsALocalFermi

/-- The adatom's magnetic moment is written through the difference of the phase shifts of the two spins, for a resonance of half-width 4·E0/π. Its derivative with respect to the field Bs is gm²/(4·E0). -/
theorem deriv_magnetic_moment_eq_kondo_susceptibility (gm Bs E0 : ℝ) (hgm : 0 < gm) (hBs : 0 < Bs) (hE0 : 0 < E0) :
    deriv (fun Bs ↦ gm / 2 * (π / 2 + (gm * Bs / 2 + gm * Bs / 2) / (4 * E0 / π) - (π / 2 - (gm * Bs / 2 + gm * Bs / 2) / (4 * E0 / π))) / π) Bs = gm ^ 2 / (4 * E0) := by
  have hder : HasDerivAt (fun Bs ↦ gm / 2 * (π / 2 + (gm * Bs / 2 + gm * Bs / 2) / (4 * E0 / π) - (π / 2 - (gm * Bs / 2 + gm * Bs / 2) / (4 * E0 / π))) / π) _ Bs :=
    ((((((((hasDerivAt_id' _).const_mul gm).div_const 2).fun_add (((hasDerivAt_id' _).const_mul gm).div_const 2)).div_const (4 * E0 / π)).const_add (π / 2)).fun_sub ((((((hasDerivAt_id' _).const_mul gm).div_const 2).fun_add (((hasDerivAt_id' _).const_mul gm).div_const 2)).div_const (4 * E0 / π)).const_sub (π / 2))).const_mul (gm / 2)).div_const π
  rw [hder.deriv]
  field_simp
  ring

/-- With the contact interaction equal to 1/rho, the golden-rule expression for the half-width added by inelastic scattering simplifies to π·rho·(w² + π²·t²)/2. -/
theorem inelastic_half_width_at_frozen_charge (w t rho : ℝ) (hw : 0 < w) (ht : 0 < t) (hrho : 0 < rho) :
    π * (1 / rho) ^ 2 * rho ^ 3 * (w ^ 2 + π ^ 2 * t ^ 2) / 2 = π * rho * (w ^ 2 + π ^ 2 * t ^ 2) / 2 := by
  field_simp

end KondoAdatomAsALocalFermi
